import Mathlib

/-!
# Transmission of showerhead holes with wall loss and a finite outlet density

Atoms undergo steady, isothermal Knudsen diffusion through long cylindrical showerhead holes (diameter ds, length Ls, mean atomic speed vs, diffusion coefficient vs·ds/3, conductance C). Walls remove them with uniform probability g ≪ 1 per collision; q = (Ls/ds)√(3g). At fractional distance x from the inlet, the density is [n0 sinh(q(1−x)) + n1 sinh(qx)]/sinh q, with fixed inlet density n0 and outlet density n1.

N holes feed a well-mixed chamber with removal speed S; b = NC/S. Balancing supply and removal gives the outlet density n1S and the outlet flow per hole jS, in units of C·n0. The transmission etaS is jS divided by the corresponding flow 1/(1+b) of a reference grid with g = 0; rS = b/(1+b) is the reference's outlet-to-inlet density ratio. The transmission at zero outlet density is eta0S = q/sinh q, and wS = q coth q.
-/

open Real

namespace TransmissionOfShowerheadHolesWithWall

/-- The cross-section of a hole times the Knudsen diffusion coefficient, divided by the length, equals π·ds³·vs/(12·Ls), the conductance C. -/
theorem hole_conductance (ds Ls vs : ℝ) (hds : 0 < ds) (hLs : 0 < Ls) (hvs : 0 < vs) :
    π * ds ^ 2 / 4 * (vs * ds / 3) / Ls = π * ds ^ 3 * vs / (12 * Ls) := by
  ring

/-- Minus the derivative of the density profile with respect to x at the outlet, x = 1, is n0·eta0S − n1·wS. This is the outlet flow divided by C. -/
theorem outlet_flow_from_density_profile (q n0 n1 eta0S wS : ℝ) (hq : 0 < q) (hn0 : 0 < n0) (hn1 : 0 < n1)
    (eeta0S : eta0S = q / sinh q) (ewS : wS = q * cosh q / sinh q) :
    -deriv (fun x ↦ (n0 * sinh (q * (1 - x)) + n1 * sinh (q * x)) / sinh q) 1 = n0 * eta0S - n1 * wS := by
  subst ewS eeta0S
  have hder : HasDerivAt (fun x ↦ (n0 * sinh (q * (1 - x)) + n1 * sinh (q * x)) / sinh q) _ 1 :=
    (((((hasDerivAt_id' _).const_sub 1).const_mul q).sinh.const_mul n0).fun_add (((hasDerivAt_id' _).const_mul q).sinh.const_mul n1)).div_const (sinh q)
  rw [hder.deriv]
  simp
  ring

/-- Minus the derivative of the density profile with respect to x at the inlet, x = 0, is n0·wS − n1·eta0S. This is the inlet flow divided by C. -/
theorem inlet_flow_from_density_profile (q n0 n1 eta0S wS : ℝ) (hq : 0 < q) (hn0 : 0 < n0) (hn1 : 0 < n1)
    (eeta0S : eta0S = q / sinh q) (ewS : wS = q * cosh q / sinh q) :
    -deriv (fun x ↦ (n0 * sinh (q * (1 - x)) + n1 * sinh (q * x)) / sinh q) 0 = n0 * wS - n1 * eta0S := by
  subst ewS eeta0S
  have hder : HasDerivAt (fun x ↦ (n0 * sinh (q * (1 - x)) + n1 * sinh (q * x)) / sinh q) _ 0 :=
    (((((hasDerivAt_id' _).const_sub 1).const_mul q).sinh.const_mul n0).fun_add (((hasDerivAt_id' _).const_mul q).sinh.const_mul n1)).div_const (sinh q)
  rw [hder.deriv]
  simp
  ring

/-- In the outlet flow, the ratio of the backflow term n1·wS to the forward term n0·eta0S is (n1/n0)·cosh q. -/
theorem backflow_to_forward_flow_ratio (q n0 n1 eta0S wS : ℝ) (hq : 0 < q) (hn0 : 0 < n0) (hn1 : 0 < n1)
    (eeta0S : eta0S = q / sinh q) (ewS : wS = q * cosh q / sinh q) :
    n1 * wS / (n0 * eta0S) = n1 / n0 * cosh q := by
  subst ewS eeta0S
  field_simp

/-- The outlet density n1S = n0·b·eta0S/(1 + b·wS) and the flow jS = q/(sinh q + b·q·cosh q) satisfy the chamber balance n1S/(b·n0) = jS. -/
theorem outlet_density_satisfies_chamber_balance (q b n0 jS eta0S wS n1S : ℝ) (hq : 0 < q) (hb : 0 < b) (hn0 : 0 < n0)
    (ejS : jS = q / (sinh q + b * q * cosh q)) (eeta0S : eta0S = q / sinh q)
    (ewS : wS = q * cosh q / sinh q) (en1S : n1S = n0 * b * eta0S / (1 + b * wS)) :
    n1S / (b * n0) = jS := by
  subst en1S ewS eeta0S ejS
  field_simp

/-- The outlet flow jS equals its value at zero outlet density, eta0S, divided by 1 + b·wS. -/
theorem outlet_flow_with_finite_outlet_density (q b eta0S jS wS : ℝ) (hq : 0 < q) (hb : 0 < b) (eeta0S : eta0S = q / sinh q)
    (ejS : jS = q / (sinh q + b * q * cosh q)) (ewS : wS = q * cosh q / sinh q) :
    jS = eta0S / (1 + b * wS) := by
  subst ewS ejS eeta0S
  field_simp

/-- The transmission etaS equals the transmission at zero outlet density times (1 + b)/(1 + b·wS). -/
theorem transmission_with_finite_outlet_density (q b eta0S jS etaS wS : ℝ) (hq : 0 < q) (hb : 0 < b) (eeta0S : eta0S = q / sinh q)
    (ejS : jS = q / (sinh q + b * q * cosh q)) (eetaS : etaS = (1 + b) * jS)
    (ewS : wS = q * cosh q / sinh q) :
    etaS = eta0S * (1 + b) / (1 + b * wS) := by
  subst ewS eetaS ejS eeta0S
  field_simp

/-- The reciprocal of the transmission is the mean of (sinh q)/q and cosh q with the weights 1 − rS and rS. -/
theorem reciprocal_transmission_as_weighted_mean (q b jS etaS rS : ℝ) (hq : 0 < q) (hb : 0 < b) (ejS : jS = q / (sinh q + b * q * cosh q))
    (eetaS : etaS = (1 + b) * jS) (erS : rS = b / (1 + b)) :
    1 / etaS = (1 - rS) * sinh q / q + rS * cosh q := by
  subst erS eetaS ejS
  field_simp
  ring

/-- The relative reduction of the transmission from its value at zero outlet density is b·(wS − 1)/(1 + b·wS). -/
theorem relative_reduction_of_transmission (q b eta0S jS etaS wS : ℝ) (hq : 0 < q) (hb : 0 < b) (eeta0S : eta0S = q / sinh q)
    (ejS : jS = q / (sinh q + b * q * cosh q)) (eetaS : etaS = (1 + b) * jS)
    (ewS : wS = q * cosh q / sinh q) :
    1 - etaS / eta0S = b * (wS - 1) / (1 + b * wS) := by
  subst ewS eetaS ejS eeta0S
  field_simp
  ring

/-- At fixed q, the derivative of the ratio etaS/eta0S with respect to b at b = 0 is −(wS − 1). -/
theorem first_order_coefficient_of_transmission_ratio (q wS : ℝ) (hq : 0 < q) (hne : sinh q + 0 * q * cosh q ≠ 0)
    (ewS : wS = q * cosh q / sinh q) :
    deriv (fun b ↦ (1 + b) * (q / (sinh q + b * q * cosh q)) / (q / sinh q)) 0 = -(wS - 1) := by
  subst ewS
  have hder : HasDerivAt (fun b ↦ (1 + b) * (q / (sinh q + b * q * cosh q)) / (q / sinh q)) _ 0 :=
    (((hasDerivAt_id' _).const_add 1).fun_mul ((hasDerivAt_const _ q).fun_div ((((hasDerivAt_id' _).mul_const q).mul_const (cosh q)).const_add (sinh q)) (by positivity))).div_const (q / sinh q)
  rw [hder.deriv]
  field_simp
  ring

/-- The relative reduction of the outlet flow from its value at zero outlet density is b·wS/(1 + b·wS). -/
theorem relative_reduction_of_delivered_flow (q b eta0S jS wS : ℝ) (hq : 0 < q) (hb : 0 < b) (eeta0S : eta0S = q / sinh q)
    (ejS : jS = q / (sinh q + b * q * cosh q)) (ewS : wS = q * cosh q / sinh q) :
    1 - jS / eta0S = b * wS / (1 + b * wS) := by
  subst ewS ejS eeta0S
  field_simp
  ring

/-- Doubling the number of holes, and with it b, at fixed q multiplies the total outlet flow by 2(1 + b·wS)/(1 + 2·b·wS). -/
theorem total_flow_factor_for_doubled_hole_number (q b jS wS : ℝ) (hq : 0 < q) (hb : 0 < b) (ejS : jS = q / (sinh q + b * q * cosh q))
    (ewS : wS = q * cosh q / sinh q) :
    2 * (q / (sinh q + 2 * b * q * cosh q)) / jS = 2 * (1 + b * wS) / (1 + 2 * b * wS) := by
  subst ewS ejS
  field_simp

end TransmissionOfShowerheadHolesWithWall
